import Mathlib

/-!
# Injected and external current during electron trapping in an oxide at constant voltage

A planar oxide of thickness ds and permittivity es, initially uncharged, is held at the voltage Vs. Electrons enter from the cathode, and each is trapped permanently with probability Ps. The trapped charge has its centroid at the fixed distance xb from the cathode. The elementary charge is qs, the stress time is ts, and the initial injected current density is Js.

By assumption, N trapped electrons per unit area lower the injected current density to J = Js·exp(−ks·N), where ks is a constant area. The rate equation dN/dts = Ps·J/qs then gives N = ln(1 + ks·Ps·Js·ts/qs)/ks. Gauss's law gives the cathode field E = (Vs − qs·(ds − xb)·N/es)/ds. The external current density is J plus the displacement current density es·dE/dts. The theorems take these expressions for N and E as given, with all named parameters and ts positive.
-/

open Real

namespace InjectedAndExternalCurrentDuringElectron

/-- For the trapped density N = ln(1 + ks·Ps·Js·ts/qs)/ks, the injected current density (qs/Ps)·dN/dts equals Js/(1 + ts/τ), with the time constant τ = qs/(ks·Ps·Js). -/
theorem injected_current_from_logarithmic_trapping (qs ks ts Js Ps : ℝ) (hqs : 0 < qs) (hks : 0 < ks) (hts : 0 < ts) (hJs : 0 < Js)
    (hPs : 0 < Ps) :
    qs / Ps * deriv (fun ts ↦ log (1 + ks * Ps * Js * ts / qs) / ks) ts = Js / (1 + ts / (qs / (ks * Ps * Js))) := by
  have hder : HasDerivAt (fun ts ↦ log (1 + ks * Ps * Js * ts / qs) / ks) _ ts :=
    (((((hasDerivAt_id' _).const_mul (ks * Ps * Js)).div_const qs).const_add 1).log (by positivity)).div_const ks
  rw [hder.deriv]
  field_simp

/-- At constant voltage, the injected current density J = Js/(1 + ks·Ps·Js·ts/qs) plus the displacement current density es·dE/dts at the cathode equals J times the constant factor 1 − Ps·(1 − xb/ds). -/
theorem external_current_is_constant_multiple_of_injected_current (ds qs es Vs ks ts Js Ps xb : ℝ) (hds : 0 < ds) (hqs : 0 < qs) (hes : 0 < es)
    (hVs : 0 < Vs) (hks : 0 < ks) (hts : 0 < ts) (hJs : 0 < Js) (hPs : 0 < Ps) (hxb : 0 < xb) :
    Js / (1 + ks * Ps * Js * ts / qs) + es * deriv (fun ts ↦ (Vs - qs * (ds - xb) / es * log (1 + ks * Ps * Js * ts / qs) / ks) / ds) ts = (1 - Ps * (1 - xb / ds)) * Js / (1 + ks * Ps * Js * ts / qs) := by
  have hder : HasDerivAt (fun ts ↦ (Vs - qs * (ds - xb) / es * log (1 + ks * Ps * Js * ts / qs) / ks) / ds) _ ts :=
    ((((((((hasDerivAt_id' _).const_mul (ks * Ps * Js)).div_const qs).const_add 1).log (by positivity)).const_mul (qs * (ds - xb) / es)).div_const ks).const_sub Vs).div_const ds
  rw [hder.deriv]
  field_simp
  ring

end InjectedAndExternalCurrentDuringElectron
